# Every square orthonormalisation of independent, equally occupied orbitals gives the same density matrix and band energy

## Does the choice of orthonormalisation change the density?

When I update the orbitals in an electronic-structure calculation, they can stop being orthonormal, and I then orthonormalise them again before building the density. I can do this by Cholesky factorisation, Gram-Schmidt or Löwdin's symmetric method. The orbitals can come out different, yet the density matrix and the band energy are supposed to agree when all the orbitals carry the same occupation. Can this be derived rigorously, for any square transformation that makes linearly independent orbitals orthonormal, and checked by machine?

## The original orbitals fix the density matrix

For equally occupied orbitals the choice does not change the density, and this can be derived. Store the $k$ orbitals as columns of an $n\times k$ complex matrix $D$, whose rows refer to an orthonormal basis. Let $S=D^\dagger D$ be their overlap matrix, let $T$ be a $k\times k$ matrix, and let $C=DT$ be the transformed orbitals, with density matrix $P=CC^\dagger$.

Orthonormality of $C$ means
$$C^\dagger C=T^\dagger(ST)=1.$$
A one-sided inverse of a square matrix is two-sided, so $(ST)T^\dagger=S(TT^\dagger)=1$, and by the same fact $TT^\dagger S=1$. Each step can be reversed. Two consequences follow:

- If $Dv=0$, then $v=TT^\dagger D^\dagger Dv=0$, so the columns of $D$ are independent.
- Since $TT^\dagger=S^{-1}$, we get $P=DTT^\dagger D^\dagger=DS^{-1}D^\dagger$, which no longer contains $T$.

Conversely, let $D$ have independent columns and let $P=DS^{-1}D^\dagger$. If $Sv=0$, then $\|Dv\|^2=v^\dagger Sv=0$, so $v=0$; hence $S$ is invertible. Sandwiching $P$ gives
$$S\,TT^\dagger S=D^\dagger PD=SS^{-1}S=S,$$
and multiplying by $S^{-1}$ from the left gives $TT^\dagger S=1$, so $DT$ is orthonormal.

For a one-particle Hamiltonian $H$, cyclicity of the trace gives the band energy
$$E=\operatorname{tr}(C^\dagger HC)=\operatorname{tr}(PH),$$
which depends on the orbitals only through $P$.

Two orthonormalised sets $C_1$ and $C_2$ built from the same $D$ differ by $U=C_1^\dagger C_2$. Because their density matrices agree, $C_1U=C_2C_2^\dagger C_2=C_2$, and then $U^\dagger U=C_2^\dagger C_1U=C_2^\dagger C_2=1$.

The three methods share one pattern. If $A^\dagger A=S$ with $S$ invertible, then $A$ is invertible, and $T=A^{-1}$ satisfies $TT^\dagger S=A^{-1}(A^\dagger)^{-1}A^\dagger A=1$. Cholesky has $S=LL^\dagger$ and $A=L^\dagger$. Löwdin has $A=X$ with $X^\dagger=X$ and $X^2=S$. Gram-Schmidt has $D=QR$ with $Q^\dagger Q=1$, so $R^\dagger R=S$, $A=R$ and $DR^{-1}=Q$.

### Two orbitals in three basis functions

Take
$$D=\begin{pmatrix}2&3\\0&2\\0&0\end{pmatrix},\quad S=\begin{pmatrix}4&6\\6&13\end{pmatrix},\quad L=\begin{pmatrix}2&0\\3&2\end{pmatrix},\quad X=\frac15\begin{pmatrix}8&6\\6&17\end{pmatrix}.$$
Cholesky and Gram-Schmidt both return the first two basis vectors. Löwdin returns
$$DX^{-1}=\frac15\begin{pmatrix}4&3\\-3&4\\0&0\end{pmatrix}.$$
These are different orbitals, but in every case $P=\operatorname{diag}(1,1,0)$ and $E=H_{11}+H_{22}$.

### What the Lean theorems say

The finite index types `n` and `k` label basis functions and orbitals. `overlap D`, `density C` and `bandEnergy H C` are $S$, $P$ and $E$; `OrthonormalColumns C` says $C^\dagger C=1$, and `IndependentColumns D` says that $Dv=0$ forces $v=0$.

`orthonormal_iff_density` states that $DT$ is orthonormal if and only if $D$ has independent columns and $DT$ has density matrix $DS^{-1}D^\dagger$. Independence is needed on the right-hand side because Lean gives even a singular matrix an inverse, namely zero. With at least one orbital, $D=0$ then satisfies the formula, although $DT=0$ is not orthonormal.

`cholesky_lowdin_gramSchmidt` takes independent orbitals and the three factorisations as hypotheses, and concludes that the density matrices agree, as do the band energies for every matrix `H`. It does not ask `L` or `R` to be triangular or `X` to be positive, so the usual factors are special cases. The existence of the factors for general $D$ is assumed, not derived.

The model has a finite orthonormal basis, every orbital counted once, and the same `H` for all the sets compared. A common occupation number $f$ would only multiply $P$ and $E$ by $f$. Unequal occupations and non-orthogonal basis functions are not included. Nor is the Car-Parrinello constraint step that adds combinations of the previous orbitals to the predicted ones, since its result is in general not of the form $DT$ with $D$ the predicted orbitals.

```lean
import Mathlib

open Matrix
open scoped ComplexOrder

namespace OrthonormalisationInvariance

noncomputable section

variable {n k : Type*} [Fintype n] [Fintype k] [DecidableEq k]

/-- The overlap matrix of the orbitals stored in the columns of `D`. -/
def overlap (D : Matrix n k ℂ) : Matrix k k ℂ := Dᴴ * D

/-- The density matrix of the orbitals stored in the columns of `C`. -/
def density (C : Matrix n k ℂ) : Matrix n n ℂ := C * Cᴴ

/-- The band energy of the orbitals `C` for the one-particle Hamiltonian `H`. -/
def bandEnergy (H : Matrix n n ℂ) (C : Matrix n k ℂ) : ℂ := trace (Cᴴ * H * C)

/-- The orbitals in the columns of `C` are orthonormal. -/
def OrthonormalColumns (C : Matrix n k ℂ) : Prop := Cᴴ * C = 1

/-- The orbitals in the columns of `D` are linearly independent. -/
def IndependentColumns (D : Matrix n k ℂ) : Prop := ∀ v : k → ℂ, D *ᵥ v = 0 → v = 0

/-- A transformation `T` orthonormalises the orbitals `D` exactly when `T Tᴴ` inverts their
overlap matrix. -/
theorem orthonormal_iff_inverts_overlap (D : Matrix n k ℂ) (T : Matrix k k ℂ) :
    OrthonormalColumns (D * T) ↔ T * Tᴴ * overlap D = 1 := by
  have e : (D * T)ᴴ * (D * T) = Tᴴ * (overlap D * T) := by
    simp only [overlap, Matrix.conjTranspose_mul, Matrix.mul_assoc]
  unfold OrthonormalColumns
  rw [e]
  -- one-sided inverses of square matrices are two-sided
  exact mul_eq_one_comm.trans (by
    rw [Matrix.mul_assoc (overlap D) T Tᴴ]
    exact mul_eq_one_comm)

/-- Orbitals that some square transformation makes orthonormal are linearly independent. -/
theorem independent_of_orthonormal {D : Matrix n k ℂ} {T : Matrix k k ℂ}
    (h : OrthonormalColumns (D * T)) : IndependentColumns D := by
  intro v hv
  have h' := (orthonormal_iff_inverts_overlap D T).1 h
  calc v = (T * Tᴴ * overlap D) *ᵥ v := by rw [h', Matrix.one_mulVec]
    _ = (T * Tᴴ * Dᴴ) *ᵥ (D *ᵥ v) := by
        rw [Matrix.mulVec_mulVec, overlap, Matrix.mul_assoc (T * Tᴴ) Dᴴ D]
    _ = 0 := by rw [hv, Matrix.mulVec_zero]

/-- Linearly independent orbitals have an invertible overlap matrix. -/
theorem isUnit_det_overlap {D : Matrix n k ℂ} (hD : IndependentColumns D) :
    IsUnit (overlap D).det := by
  rw [isUnit_iff_ne_zero]
  intro h0
  obtain ⟨v, hv, hv0⟩ := Matrix.exists_mulVec_eq_zero_iff.2 h0
  exact hv (hD v ((Matrix.conjTranspose_mul_self_mulVec_eq_zero D v).1 hv0))

/-- The transformed orbitals `D T` are orthonormal if and only if the orbitals `D` are linearly
independent and the density matrix of `D T` is `D (Dᴴ D)⁻¹ Dᴴ`. -/
theorem orthonormal_iff_density (D : Matrix n k ℂ) (T : Matrix k k ℂ) :
    OrthonormalColumns (D * T) ↔
      IndependentColumns D ∧ density (D * T) = D * (overlap D)⁻¹ * Dᴴ := by
  constructor
  · intro h
    refine ⟨independent_of_orthonormal h, ?_⟩
    rw [Matrix.inv_eq_left_inv ((orthonormal_iff_inverts_overlap D T).1 h)]
    simp only [density, Matrix.conjTranspose_mul, Matrix.mul_assoc]
  · rintro ⟨hD, h⟩
    have hS := isUnit_det_overlap hD
    -- sandwich the density matrix between the original orbitals
    have key : overlap D * (T * Tᴴ * overlap D) = overlap D := by
      calc overlap D * (T * Tᴴ * overlap D) = Dᴴ * density (D * T) * D := by
            simp only [overlap, density, Matrix.conjTranspose_mul, Matrix.mul_assoc]
        _ = overlap D * (overlap D)⁻¹ * overlap D := by
            rw [h]
            simp only [overlap, Matrix.mul_assoc]
        _ = overlap D := by rw [Matrix.mul_nonsing_inv _ hS, Matrix.one_mul]
    rw [orthonormal_iff_inverts_overlap]
    calc T * Tᴴ * overlap D
        = (overlap D)⁻¹ * overlap D * (T * Tᴴ * overlap D) := by
          rw [Matrix.nonsing_inv_mul _ hS, Matrix.one_mul]
      _ = 1 := by rw [Matrix.mul_assoc, key, Matrix.nonsing_inv_mul _ hS]

omit [DecidableEq k] in
/-- The band energy is the trace of the density matrix times the Hamiltonian. -/
theorem bandEnergy_eq_trace_density (H : Matrix n n ℂ) (C : Matrix n k ℂ) :
    bandEnergy H C = trace (density C * H) := by
  unfold bandEnergy density
  exact Matrix.trace_mul_cycle _ _ _

/-- Two orthonormalised sets built from the same orbitals are related by the matrix of their
mutual overlaps, and this matrix is unitary. -/
theorem orthonormalisations_related_by_unitary {D : Matrix n k ℂ} {T₁ T₂ : Matrix k k ℂ}
    (h₁ : OrthonormalColumns (D * T₁)) (h₂ : OrthonormalColumns (D * T₂)) :
    (D * T₁) * ((D * T₁)ᴴ * (D * T₂)) = D * T₂ ∧
      OrthonormalColumns ((D * T₁)ᴴ * (D * T₂)) := by
  have hP : density (D * T₁) = density (D * T₂) :=
    ((orthonormal_iff_density D T₁).1 h₁).2.trans ((orthonormal_iff_density D T₂).1 h₂).2.symm
  unfold density at hP
  unfold OrthonormalColumns at h₂ ⊢
  have hU : (D * T₁) * ((D * T₁)ᴴ * (D * T₂)) = D * T₂ := by
    rw [← Matrix.mul_assoc (D * T₁) (D * T₁)ᴴ (D * T₂), hP,
      Matrix.mul_assoc (D * T₂) (D * T₂)ᴴ (D * T₂), h₂, Matrix.mul_one]
  refine ⟨hU, ?_⟩
  rw [Matrix.conjTranspose_mul (D * T₁)ᴴ (D * T₂), Matrix.conjTranspose_conjTranspose,
    Matrix.mul_assoc (D * T₂)ᴴ (D * T₁), hU, h₂]

/-- If `Aᴴ A` is the overlap matrix of linearly independent orbitals `D`, then `A` is invertible
and the orbitals `D A⁻¹` are orthonormal. -/
theorem orthonormal_of_factor {D : Matrix n k ℂ} {A : Matrix k k ℂ}
    (hD : IndependentColumns D) (h : Aᴴ * A = overlap D) :
    IsUnit A.det ∧ OrthonormalColumns (D * A⁻¹) := by
  have hS := isUnit_det_overlap hD
  rw [← h, Matrix.det_mul] at hS
  have hA : IsUnit A.det := isUnit_of_mul_isUnit_right hS
  refine ⟨hA, ?_⟩
  rw [orthonormal_iff_inverts_overlap, ← h]
  calc A⁻¹ * (A⁻¹)ᴴ * (Aᴴ * A) = A⁻¹ * (A * A⁻¹)ᴴ * A := by
        simp only [Matrix.conjTranspose_mul, Matrix.mul_assoc]
    _ = 1 := by
        rw [Matrix.mul_nonsing_inv _ hA, Matrix.conjTranspose_one, Matrix.mul_one,
          Matrix.nonsing_inv_mul _ hA]

/-- Cholesky orbitals `D (Lᴴ)⁻¹`, Löwdin orbitals `D X⁻¹` and Gram-Schmidt orbitals `Q` with
`D = Q R` have the same density matrix, and the same band energy for every Hamiltonian. -/
theorem cholesky_lowdin_gramSchmidt {D Q : Matrix n k ℂ} {L X R : Matrix k k ℂ}
    (hD : IndependentColumns D) (hL : L * Lᴴ = overlap D)
    (hX : Xᴴ = X) (hXX : X * X = overlap D)
    (hQ : OrthonormalColumns Q) (hQR : D = Q * R) :
    (density (D * (Lᴴ)⁻¹) = density Q ∧ density (D * X⁻¹) = density Q) ∧
      ∀ H : Matrix n n ℂ, bandEnergy H (D * (Lᴴ)⁻¹) = bandEnergy H Q ∧
        bandEnergy H (D * X⁻¹) = bandEnergy H Q := by
  have hR : Rᴴ * R = overlap D := by
    unfold OrthonormalColumns at hQ
    rw [overlap, hQR, Matrix.conjTranspose_mul, Matrix.mul_assoc Rᴴ Qᴴ (Q * R),
      ← Matrix.mul_assoc Qᴴ Q R, hQ, Matrix.one_mul]
  obtain ⟨hRu, oR⟩ := orthonormal_of_factor hD hR
  have oL := (orthonormal_of_factor (A := Lᴴ) hD
    (by rw [Matrix.conjTranspose_conjTranspose, hL])).2
  have oX := (orthonormal_of_factor (A := X) hD (by rw [hX, hXX])).2
  -- undoing the factor `R` returns the orbitals `Q`
  have eQ : D * R⁻¹ = Q := by
    rw [hQR, Matrix.mul_assoc, Matrix.mul_nonsing_inv _ hRu, Matrix.mul_one]
  have dQ := ((orthonormal_iff_density D _).1 oR).2
  rw [eQ] at dQ
  have dL := ((orthonormal_iff_density D _).1 oL).2.trans dQ.symm
  have dX := ((orthonormal_iff_density D _).1 oX).2.trans dQ.symm
  refine ⟨⟨dL, dX⟩, fun H => ⟨?_, ?_⟩⟩
  · rw [bandEnergy_eq_trace_density, bandEnergy_eq_trace_density, dL]
  · rw [bandEnergy_eq_trace_density, bandEnergy_eq_trace_density, dX]

/-- Two non-orthogonal orbitals in a basis of three functions. -/
def sampleOrbitals : Matrix (Fin 3) (Fin 2) ℂ := !![2, 3; 0, 2; 0, 0]

/-- The sample orbitals are linearly independent and have explicit Cholesky, Löwdin and
Gram-Schmidt factors. -/
theorem cholesky_lowdin_gramSchmidt_witness :
    IndependentColumns sampleOrbitals ∧
    (!![2, 0; 3, 2] : Matrix (Fin 2) (Fin 2) ℂ) * (!![2, 0; 3, 2] : Matrix (Fin 2) (Fin 2) ℂ)ᴴ
      = overlap sampleOrbitals ∧
    (!![8/5, 6/5; 6/5, 17/5] : Matrix (Fin 2) (Fin 2) ℂ)ᴴ
      = (!![8/5, 6/5; 6/5, 17/5] : Matrix (Fin 2) (Fin 2) ℂ) ∧
    (!![8/5, 6/5; 6/5, 17/5] : Matrix (Fin 2) (Fin 2) ℂ)
      * (!![8/5, 6/5; 6/5, 17/5] : Matrix (Fin 2) (Fin 2) ℂ) = overlap sampleOrbitals ∧
    OrthonormalColumns (!![1, 0; 0, 1; 0, 0] : Matrix (Fin 3) (Fin 2) ℂ) ∧
    sampleOrbitals = (!![1, 0; 0, 1; 0, 0] : Matrix (Fin 3) (Fin 2) ℂ)
      * (!![2, 3; 0, 2] : Matrix (Fin 2) (Fin 2) ℂ) := by
  -- real numbers are their own complex conjugates
  have c2 : (starRingEnd ℂ) 2 = 2 := by apply Complex.ext <;> simp
  have c3 : (starRingEnd ℂ) 3 = 3 := by apply Complex.ext <;> simp
  have c4 : (starRingEnd ℂ) 4 = 4 := by apply Complex.ext <;> simp
  refine ⟨independent_of_orthonormal (T := !![1/2, -3/4; 0, 1/2]) ?_, ?_, ?_, ?_, ?_, ?_⟩
  all_goals
    try unfold OrthonormalColumns
    ext i j
    fin_cases i <;> fin_cases j <;>
      simp [overlap, sampleOrbitals, Matrix.mul_apply, Fin.sum_univ_succ] <;>
      norm_num [c2, c3, c4]

end

end OrthonormalisationInvariance
```

```lean
#print axioms OrthonormalisationInvariance.orthonormal_iff_density
-- 'OrthonormalisationInvariance.orthonormal_iff_density' depends on axioms: [propext, Classical.choice, Quot.sound]
#print axioms OrthonormalisationInvariance.orthonormalisations_related_by_unitary
-- 'OrthonormalisationInvariance.orthonormalisations_related_by_unitary' depends on axioms: [propext, Classical.choice, Quot.sound]
#print axioms OrthonormalisationInvariance.cholesky_lowdin_gramSchmidt
-- 'OrthonormalisationInvariance.cholesky_lowdin_gramSchmidt' depends on axioms: [propext, Classical.choice, Quot.sound]
```

### How the proof follows the algebra

`orthonormal_iff_inverts_overlap` rewrites $C^\dagger C$ as $T^\dagger(ST)$ and applies `mul_eq_one_comm` twice, once for each exchange of factors above. `independent_of_orthonormal` is the one-line calculation for $Dv=0$. `isUnit_det_overlap` argues by contradiction: a zero determinant would supply a nonzero $v$ with $Sv=0$, hence $Dv=0$.

In `orthonormal_iff_density`, the forward direction identifies $TT^\dagger$ with the inverse overlap through `Matrix.inv_eq_left_inv`. In the reverse direction, `key` is the sandwich identity, and the last `calc` block cancels one factor of $S$.

`bandEnergy_eq_trace_density` is cyclicity of the trace. `orthonormalisations_related_by_unitary` equates the two density matrices and then follows the computation with $U$.

`orthonormal_of_factor` obtains the invertibility of $A$ from the determinant of $A^\dagger A$ and then checks $TT^\dagger S=1$. The comparison theorem applies it with `Lᴴ`, `X` and `R`; `eQ` recovers $Q$ from $DR^{-1}$, and the energies follow by rewriting them as traces.

`cholesky_lowdin_gramSchmidt_witness` confirms, entry by entry, the factorisations of the numerical example. It gets independence from an explicit $T$ that orthonormalises `sampleOrbitals`, so the comparison theorem has at least one concrete case to which it applies.
